import Mathlib

/-!
# H/D isotope effect of H + O₂ + N₂ in the Lindemann model

Atoms X = H or D recombine with dilute O₂ in ideal N₂ gas at temperature T: X + O₂ + N₂ → XO₂ + N₂. The rate coefficient is assumed to have the Lindemann form k = k₀·n·k∞/(k∞ + k₀·n), where n is the N₂ number density. The third-order low-pressure coefficients k₀ are kzH and kzD for H and D; the high-pressure capture coefficients k∞ are kiH and kiD. The reduced pressure is k₀·n/k∞, and x denotes a value of it shared by both isotopes. It equals 1 at the falloff centre, which lies at density k∞/k₀, or pressure k_B·T·k∞/k₀. The isotope effect is the ratio k_H/k_D, with R₀ = kzH/kzD the ratio of low-pressure coefficients and R∞ = kiH/kiD the ratio of capture coefficients. All quantities are positive.
-/

open Real

namespace HDIsotopeEffectOfH

/-- When each isotope is taken at its own N₂ density, x·kiH/kzH for H and x·kiD/kzD for D, so that both have the same reduced pressure x, the ratio of the Lindemann rate coefficients k_H/k_D equals R∞. -/
theorem isotope_effect_at_equal_reduced_pressure (x kzH kzD kiH kiD : ℝ) (hx : 0 < x) (hkzH : 0 < kzH) (hkzD : 0 < kzD) (hkiH : 0 < kiH)
    (hkiD : 0 < kiD) :
    kzH * (x * kiH / kzH) * kiH / (kiH + kzH * (x * kiH / kzH)) / (kzD * (x * kiD / kzD) * kiD / (kiD + kzD * (x * kiD / kzD))) = kiH / kiD := by
  field_simp

/-- The N₂ density at the falloff centre of D, divided by that at the falloff centre of H, equals R₀/R∞. -/
theorem ratio_of_falloff_centres (kzH kzD kiH kiD : ℝ) (hkzH : 0 < kzH) (hkzD : 0 < kzD) (hkiH : 0 < kiH) (hkiD : 0 < kiD) :
    kiD / kzD / (kiH / kzH) = kzH / kzD / (kiH / kiD) := by
  field_simp

/-- At a common N₂ density n, the ratio of the Lindemann rate coefficients k_H/k_D equals (R₀ + R∞·x_H)/(1 + x_H), where x_H = kzH·n/kiH is the reduced pressure of H. -/
theorem isotope_effect_at_common_density (n kzH kzD kiH kiD : ℝ) (hn : 0 < n) (hkzH : 0 < kzH) (hkzD : 0 < kzD) (hkiH : 0 < kiH)
    (hkiD : 0 < kiD) :
    kzH * n * kiH / (kiH + kzH * n) / (kzD * n * kiD / (kiD + kzD * n)) = (kzH / kzD + kiH / kiD * (kzH * n / kiH)) / (1 + kzH * n / kiH) := by
  field_simp

end HDIsotopeEffectOfH
